import Mathlib

/-!
# Atomic scattering factor: the classical electron radius and a bound electron at resonance

An atom is an isotropic point dipole responding linearly to light of vacuum wavelength Lw, angular frequency ω = 2π·cc/Lw and wavenumber k = 2π/Lw, with time dependence exp(−iωt). In SI units, cc is the speed of light, e0 the vacuum permittivity, −qq the electron's charge, ms its mass, and rr the classical electron radius qq²/(4π·e0·ms·cc²).

In a field E, a free electron has dipole moment −qq²E/(ms·ω²). The scattering factor f = f₁ − i·f₂ is the atom's dipole moment divided by this one; f₂ is its absorptive part. A dipole p radiates the far field k²p·sinθ·exp(ikr)/(4π·e0·r) at distance r and angle θ from its axis.

An electron bound with resonance angular frequency w0 and subject to a friction force −ms·gam times its velocity has f₂ = gam·ω³/((ω² − w0²)² + gam²ω²). All named constants are positive.
-/

open Real

namespace AtomicScatteringFactorTheClassicalElectron

/-- The magnitude qq²/(ms·ω²) of a free electron's dipole moment per unit field, with ω = 2π·cc/Lw, equals e0·Lw²/π times the classical electron radius qq²/(4π·e0·ms·cc²). -/
theorem free_electron_response_in_terms_of_classical_radius (qq ms e0 cc Lw : ℝ) (hqq : 0 < qq) (hms : 0 < ms) (he0 : 0 < e0) (hcc : 0 < cc)
    (hLw : 0 < Lw) :
    qq ^ 2 / (ms * (2 * π * cc / Lw) ^ 2) = e0 * (qq ^ 2 / (4 * π * e0 * ms * cc ^ 2)) * Lw ^ 2 / π := by
  field_simp
  ring

/-- The prefactor k²/(4π·e0) of the dipole far field, with k = 2π/Lw, multiplied by the magnitude e0·rr·Lw²/π of a free electron's dipole moment per unit field, equals the classical electron radius rr. -/
theorem radiation_prefactor_times_free_response_eq_classical_radius (e0 Lw rr : ℝ) (he0 : 0 < e0) (hLw : 0 < Lw) (hrr : 0 < rr) :
    (2 * π / Lw) ^ 2 / (4 * π * e0) * (e0 * rr * Lw ^ 2 / π) = rr := by
  field_simp
  ring

/-- At resonance, ω = w0, the expression for the absorptive scattering factor f₂ of a damped bound electron equals w0/gam. -/
theorem bound_electron_absorptive_factor_at_resonance (w0 gam : ℝ) (hw0 : 0 < w0) (hgam : 0 < gam)
    (hne : (w0 ^ 2 - w0 ^ 2) ^ 2 + gam ^ 2 * w0 ^ 2 ≠ 0) :
    gam * w0 ^ 3 / ((w0 ^ 2 - w0 ^ 2) ^ 2 + gam ^ 2 * w0 ^ 2) = w0 / gam := by
  field_simp
  ring

end AtomicScatteringFactorTheClassicalElectron
